# Order dependence of the one-dimensional Madelung series

## Question

An ion of charge $q$ sits in an infinite straight chain of ions with spacing $a$ and alternating charges $\pm q$. Its Coulomb energy with the ions on one side is, in units of $-q^2/(4\pi\varepsilon_0 a)$, the series $1 - \tfrac12 + \tfrac13 - \tfrac14 + \dots$ when the neighbours are taken by increasing distance. Suppose I collect them differently, one ion of opposite charge and then two of like charge:

$$\left(1 - \tfrac12 - \tfrac14\right) + \left(\tfrac13 - \tfrac16 - \tfrac18\right) + \dots$$

Every ion still seems to be counted once, yet I am told that the sum is now half as large. How is this stated and proved in Lean 4 with Mathlib, including the fact that the two limits really differ?

## Answer

### Modelling choices

The ions are fixed point charges, and only one side of the chain is summed; the other side contributes the same amount, which doubles every sum below. Neighbours are labelled by $n = 0, 1, 2, \dots$, neighbour $n$ being at distance $(n+1)a$ with charge $(-1)^{n+1}q$. With the unit $-q^2/(4\pi\varepsilon_0 a)$ divided out, its contribution is the real number

$$a_n = \frac{(-1)^n}{n+1},$$

which is `term n`. Ions of opposite charge (even $n$, odd distance) count positively. The sum by distance over the first $N$ neighbours is $S_N = \sum_{n<N} a_n$, which is `shellSum N`. The reordered series is built from blocks

$$b_k = \frac{1}{2k+1} - \frac{1}{4k+2} - \frac{1}{4k+4}, \qquad k = 0, 1, 2, \dots,$$

which is `block k`; with $j = k+1$ it reads $\frac{1}{2j-1} - \frac{1}{4j-2} - \frac{1}{4j}$. The sum of the first $K$ blocks is $T_K = \sum_{k<K} b_k$, which is `blockSum K`. It contains the $K$ odd distances below $2K$ and the $2K$ even distances up to $4K$, so the like charges are included out to about twice the range of the opposite ones. Limits are limits of the sequences $S_N$ and $T_K$: `Tendsto shellSum atTop (𝓝 S)` says $S_N \to S$ as $N \to \infty$.

### Derivation by hand

From $(-1)^{2k} = 1$,

$$a_{2k} = \frac{1}{2k+1}, \qquad a_{2k+1} = -\frac{1}{2k+2}.$$

Putting $2k$ and $2k+1$ for $k$ in the second formula gives $a_{4k+1} = -1/(4k+2)$ and $a_{4k+3} = -1/(4k+4)$, so $b_k = a_{2k} + a_{4k+1} + a_{4k+3}$. An even $n$ equals $2k$ with $k = n/2$; an odd $n$ leaves remainder $1$ or $3$ on division by $4$ and belongs to $k = \lfloor n/4 \rfloor$. Each neighbour therefore lies in exactly one block.

Let $p_K = \frac{1}{2K+1} - \frac{1}{2K+2}$ be the contribution of the neutral pair of neighbours $2K$ and $2K+1$, so that $S_{2(K+1)} = S_{2K} + p_K$. Since $4K+2 = 2(2K+1)$ and $4K+4 = 2(2K+2)$,

$$b_K = \frac{1}{2K+1} - \frac12\,\frac{1}{2K+1} - \frac12\,\frac{1}{2K+2} = \frac{p_K}{2}.$$

With $T_0 = 0 = S_0/2$, induction gives $T_{K+1} = T_K + b_K = (S_{2K} + p_K)/2 = S_{2(K+1)}/2$, hence

$$T_K = \tfrac12 S_{2K} \quad \text{for all } K \ge 0.$$

For $K = 1$ this is $1 - \tfrac12 - \tfrac14 = \tfrac14$ against $S_2 = \tfrac12$.

Suppose $S_N \to S$. Then the subsequence $S_{2K}$ also tends to $S$. Because $p_K \ge 0$, this subsequence is nondecreasing, so each of its members is at most $S$, and in particular $S \ge S_2 = \tfrac12$. Halving gives $T_K \to S/2$. The equation $S/2 = S$ would force $S = 0$, which $S \ge \tfrac12$ excludes. A real sequence has at most one limit, so $T_K$ does not tend to $S$.

It remains to show that $S_N$ converges. Put $U_K = S_{2K} + \frac{1}{2K+1}$. Then $U_0 = 1$ and

$$U_{K+1} - U_K = p_K + \frac{1}{2K+3} - \frac{1}{2K+1} = \frac{1}{2K+3} - \frac{1}{2K+2} \le 0,$$

so $U_K \le 1$ and $S_{2K} \le 1$. A nondecreasing bounded sequence converges to its supremum; call it $S$, with $S \le 1$. The odd sums are $S_{2K+1} = S_{2K} + a_{2K} = S_{2K} + \frac{1}{2K+1}$, and $0 \le \frac{1}{2K+1} \le \frac{1}{K+1} \to 0$, so they tend to $S$ too. Given $\varepsilon > 0$, let the even sums be within $\varepsilon$ of $S$ for $K \ge A$ and the odd sums for $K \ge B$. Any $N \ge 2(A+B)+1$ is $2K$ with $K \ge A$ or $2K+1$ with $K \ge B$, so $|S_N - S| < \varepsilon$.

### The Lean file

```lean
import Mathlib

open Filter Topology Finset

namespace MadelungChainOrder

noncomputable section

/-- Coulomb term of the neighbour at distance `n + 1` in a chain of alternating unit charges. -/
def term (n : ℕ) : ℝ := (-1) ^ n / ((n : ℝ) + 1)

/-- Partial sum `S_N` over the first `N` neighbours, ordered by distance. -/
def shellSum (N : ℕ) : ℝ := ∑ n ∈ range N, term n

/-- Block `k` of the reordered series: distance `2k+1` with a plus sign, distances `4k+2` and
`4k+4` with a minus sign. -/
def block (k : ℕ) : ℝ := 1 / (2 * (k : ℝ) + 1) - 1 / (4 * (k : ℝ) + 2) - 1 / (4 * (k : ℝ) + 4)

/-- Sum `T_K` of the first `K` blocks of the reordered series. -/
def blockSum (K : ℕ) : ℝ := ∑ k ∈ range K, block k

/-- Neighbours at odd distance `2k+1` contribute `1/(2k+1)`, those at even distance `2k+2`
contribute `-1/(2k+2)`. -/
theorem term_even_odd (k : ℕ) :
    term (2 * k) = 1 / (2 * (k : ℝ) + 1) ∧ term (2 * k + 1) = -(1 / (2 * (k : ℝ) + 2)) := by
  have he : (-1 : ℝ) ^ (2 * k) = 1 := by rw [pow_mul]; norm_num
  constructor
  · unfold term
    rw [he]
    push_cast
    rfl
  · unfold term
    rw [pow_succ, he]
    push_cast
    rw [show 2 * (k : ℝ) + 1 + 1 = 2 * (k : ℝ) + 2 by ring]
    ring

/-- Block `k` is the sum of the chain terms with indices `2k`, `4k+1`, `4k+3`, and every
index has one of these forms for exactly one `k`. -/
theorem block_is_rearrangement :
    (∀ k, block k = term (2 * k) + term (4 * k + 1) + term (4 * k + 3)) ∧
      ∀ n : ℕ, ∃! k : ℕ, n = 2 * k ∨ n = 4 * k + 1 ∨ n = 4 * k + 3 := by
  constructor
  · intro k
    have h1 := (term_even_odd (2 * k)).2
    have h2 := (term_even_odd (2 * k + 1)).2
    rw [show 2 * (2 * k) + 1 = 4 * k + 1 by ring] at h1
    rw [show 2 * (2 * k + 1) + 1 = 4 * k + 3 by ring] at h2
    rw [(term_even_odd k).1, h1, h2, block]
    push_cast
    rw [show 2 * (2 * (k : ℝ)) + 2 = 4 * (k : ℝ) + 2 by ring,
      show 2 * (2 * (k : ℝ) + 1) + 2 = 4 * (k : ℝ) + 4 by ring]
    ring
  · intro n
    rcases Nat.mod_two_eq_zero_or_one n with h | h
    · exact ⟨n / 2, by beta_reduce; omega, fun y hy => by beta_reduce at hy; omega⟩
    · exact ⟨n / 4, by beta_reduce; omega, fun y hy => by beta_reduce at hy; omega⟩

/-- Passing from `S_{2K}` to `S_{2K+2}` adds the neutral pair `1/(2K+1) - 1/(2K+2)`. -/
theorem shellSum_pair (K : ℕ) :
    shellSum (2 * (K + 1)) =
      shellSum (2 * K) + (1 / (2 * (K : ℝ) + 1) - 1 / (2 * (K : ℝ) + 2)) := by
  unfold shellSum
  rw [show 2 * (K + 1) = 2 * K + 1 + 1 by ring, sum_range_succ, sum_range_succ,
    (term_even_odd K).1, (term_even_odd K).2]
  ring

/-- The sum of the first `K` blocks is half the distance-ordered sum over `2K` neighbours. -/
theorem blockSum_eq_half (K : ℕ) : blockSum K = shellSum (2 * K) / 2 := by
  induction K with
  | zero => simp [blockSum, shellSum]
  | succ K ih =>
    -- each block is half a neutral pair
    have hb : block K = (1 / (2 * (K : ℝ) + 1) - 1 / (2 * (K : ℝ) + 2)) / 2 := by
      have h1 : 1 / (4 * (K : ℝ) + 2) = 1 / (2 * (K : ℝ) + 1) / 2 := by
        rw [div_div]; congr 1; ring
      have h2 : 1 / (4 * (K : ℝ) + 4) = 1 / (2 * (K : ℝ) + 2) / 2 := by
        rw [div_div]; congr 1; ring
      rw [block, h1, h2]
      ring
    have hs : blockSum (K + 1) = blockSum K + block K := sum_range_succ _ _
    rw [hs, shellSum_pair, ih, hb]
    ring

/-- The neutral partial sums `S_{2K}` are nondecreasing in `K`. -/
theorem shellSum_even_monotone : Monotone fun K : ℕ => shellSum (2 * K) := by
  refine monotone_nat_of_le_succ fun K => ?_
  have h : 1 / (2 * (K : ℝ) + 2) ≤ 1 / (2 * (K : ℝ) + 1) :=
    one_div_le_one_div_of_le (by positivity) (by linarith)
  rw [shellSum_pair]
  linarith

/-- The neutral partial sums satisfy `S_{2K} + 1/(2K+1) ≤ 1`. -/
theorem shellSum_even_le (K : ℕ) : shellSum (2 * K) + 1 / (2 * (K : ℝ) + 1) ≤ 1 := by
  induction K with
  | zero => simp [shellSum]
  | succ K ih =>
    have h : 1 / (2 * ((K : ℝ) + 1) + 1) ≤ 1 / (2 * (K : ℝ) + 2) :=
      one_div_le_one_div_of_le (by positivity) (by linarith)
    rw [shellSum_pair]
    push_cast
    linarith

/-- Order dependence: if the distance-ordered sums tend to `S`, then `S ≥ 1/2`, the reordered
block sums tend to `S/2`, which differs from `S`, and they do not tend to `S`. -/
theorem order_dependence (S : ℝ) (h : Tendsto shellSum atTop (𝓝 S)) :
    1 / 2 ≤ S ∧ Tendsto blockSum atTop (𝓝 (S / 2)) ∧ S / 2 ≠ S ∧
      ¬ Tendsto blockSum atTop (𝓝 S) := by
  have h2 : Tendsto (fun K : ℕ => 2 * K) atTop atTop :=
    tendsto_atTop_mono (fun K => by change K ≤ 2 * K; omega) tendsto_id
  have he : Tendsto (fun K : ℕ => shellSum (2 * K)) atTop (𝓝 S) := h.comp h2
  -- the first neutral pair gives 1/2, and the later pairs do not lower the sum
  have hS : 1 / 2 ≤ S := by
    have h1 : shellSum (2 * 1) ≤ S := shellSum_even_monotone.ge_of_tendsto he 1
    have h3 := shellSum_pair 0
    have h0 : shellSum (2 * 0) = 0 := by simp [shellSum]
    rw [h0, zero_add 1] at h3
    rw [h3] at h1
    norm_num at h1
    linarith
  have hT : Tendsto blockSum atTop (𝓝 (S / 2)) :=
    (he.div_const 2).congr fun K => (blockSum_eq_half K).symm
  have hne : S / 2 ≠ S := fun hh => by linarith
  exact ⟨hS, hT, hne, fun h' => hne (tendsto_nhds_unique hT h')⟩

/-- The distance-ordered sums converge to some `S` with `1/2 ≤ S ≤ 1`, while the reordered
block sums converge to `S/2`. -/
theorem chain_sum_converges :
    ∃ S : ℝ, Tendsto shellSum atTop (𝓝 S) ∧ 1 / 2 ≤ S ∧ S ≤ 1 ∧
      Tendsto blockSum atTop (𝓝 (S / 2)) := by
  have hb : ∀ K : ℕ, shellSum (2 * K) ≤ 1 := fun K => by
    have h1 := shellSum_even_le K
    have h2 : 0 ≤ 1 / (2 * (K : ℝ) + 1) := by positivity
    linarith
  -- neutral sums are monotone and bounded
  obtain ⟨S, he⟩ : ∃ S, Tendsto (fun K : ℕ => shellSum (2 * K)) atTop (𝓝 S) :=
    ⟨_, tendsto_atTop_ciSup shellSum_even_monotone ⟨1, by rintro _ ⟨K, rfl⟩; exact hb K⟩⟩
  -- charged sums differ from neutral ones by a vanishing term
  have hz : Tendsto (fun K : ℕ => 1 / (2 * (K : ℝ) + 1)) atTop (𝓝 0) := by
    refine squeeze_zero (fun K => by positivity) (fun K => ?_)
      tendsto_one_div_add_atTop_nhds_zero_nat
    have hK : (0 : ℝ) ≤ K := Nat.cast_nonneg K
    exact one_div_le_one_div_of_le (by positivity) (by linarith)
  have ho : Tendsto (fun K : ℕ => shellSum (2 * K + 1)) atTop (𝓝 S) := by
    have h1 := he.add hz
    rw [add_zero] at h1
    refine h1.congr fun K => ?_
    have hs : shellSum (2 * K + 1) = shellSum (2 * K) + term (2 * K) := sum_range_succ _ _
    rw [hs, (term_even_odd K).1]
  have hall : Tendsto shellSum atTop (𝓝 S) := by
    rw [Metric.tendsto_atTop] at he ho ⊢
    intro ε hε
    obtain ⟨A, hA⟩ := he ε hε
    obtain ⟨B, hB⟩ := ho ε hε
    refine ⟨2 * (A + B) + 1, fun n hn => ?_⟩
    obtain ⟨k, rfl | rfl⟩ := Nat.even_or_odd' n
    · exact hA k (by omega)
    · exact hB k (by omega)
  obtain ⟨h1, h2, -⟩ := order_dependence S hall
  exact ⟨S, hall, h1, le_of_tendsto' he hb, h2⟩

end

end MadelungChainOrder
```

```lean
#print axioms MadelungChainOrder.block_is_rearrangement
-- 'MadelungChainOrder.block_is_rearrangement' depends on axioms: [propext, Classical.choice, Quot.sound]
#print axioms MadelungChainOrder.order_dependence
-- 'MadelungChainOrder.order_dependence' depends on axioms: [propext, Classical.choice, Quot.sound]
#print axioms MadelungChainOrder.chain_sum_converges
-- 'MadelungChainOrder.chain_sum_converges' depends on axioms: [propext, Classical.choice, Quot.sound]
```

### Remarks

The theorem `order_dependence` takes a real number `S` and the hypothesis `h` that $S_N \to S$, and concludes four things: $\tfrac12 \le S$, $T_K \to S/2$, $S/2 \ne S$, and $T_K \not\to S$. The theorem `chain_sum_converges` has no hypothesis: there is an $S$ with $S_N \to S$, $\tfrac12 \le S \le 1$ and $T_K \to S/2$.

The lemmas follow the derivation. `term_even_odd` is the pair of formulas for $a_{2k}$ and $a_{2k+1}$. `block_is_rearrangement` applies it at $2k$ and $2k+1$, then splits $n$ by parity, offers `n / 2` or `n / 4` as the block index and leaves existence and uniqueness to `omega`. It justifies calling the block series a reordering, and the later proofs do not use it. `shellSum_pair` peels off two terms with `sum_range_succ`. In `blockSum_eq_half`, `hb` is $b_K = p_K/2$ and the rest is the induction step. `shellSum_even_monotone` is $p_K \ge 0$, and `shellSum_even_le` is $U_K \le 1$.

In `order_dependence`, `he` is the passage to the subsequence $S_{2K}$, `shellSum_even_monotone.ge_of_tendsto he 1` gives $S_2 \le S$, `hT` halves the limit and rewrites it with `blockSum_eq_half`, and `tendsto_nhds_unique` is the uniqueness of limits. In `chain_sum_converges`, `tendsto_atTop_ciSup` supplies the supremum as limit of the even sums, `hz` squeezes $\frac{1}{2K+1}$ to zero, `ho` treats the odd sums, and `hall` is the $\varepsilon$ argument with the threshold `2 * (A + B) + 1`.

The hypothesis `h` is all that ties `S` to the chain. Without it, take $S = 0$: then $\tfrac12 \le S$ and $S/2 \ne S$ are false, and $T_K$ does not tend to $S/2 = 0$, since $T_K = S_{2K}/2 \ge \tfrac14$ for $K \ge 1$. The fourth conclusion fails for another choice, namely half the true limit, which is exactly where $T_K$ goes.

The limit is only bracketed, $\tfrac12 \le S \le 1$; its known value $\ln 2$, which makes the Madelung constant $2S$ of the chain equal to $2\ln 2$, is not established by the file. The reordered series is evaluated only at the ends of complete blocks, and a single reordering is treated, with no statement about which sums other orders can reach. For simulation practice, the result shows in this rigid one-dimensional chain of point charges that a direct Coulomb sum, with the like charges cut off at about twice the range of the opposite ones, converges to half the energy obtained with a common cutoff.
